import Mathlib

/-!
# Dispersion of linear finite elements: algebraic identities for the phase error and cutoff

A plane wave in a homogeneous, lossless medium obeys u″ + k²u = 0, with wavenumber k > 0. It is discretized by Galerkin's method with linear finite elements of uniform length h and a consistent mass matrix. With x = kh, the nodal values satisfy uⱼ₊₁ − 2·Cx·uⱼ + uⱼ₋₁ = 0, where Cx = (1 − x²/3)/(1 + x²/6). For uⱼ = u₀ exp(ijθ), Cx = cos θ; th is θ = Kh, the phase advance per element, K being the mesh wavenumber. For real θ in (0, π], the Rayleigh quotient of the wave's Fourier series gives x² = S₂/S₄, where S₂ = Σ 1/(θ + 2πm)² and S₄ = Σ 1/(θ + 2πm)⁴ over all integers m. S2c and S4c are the closed forms of these sums. The expressions for Cx, S2c and S4c are taken as hypotheses.
-/

open Real

namespace DispersionOfLinearFiniteElementsAlgebraic

/-- For x = kh > 0, the coefficient Cx of the nodal recurrence satisfies 1 − Cx = (x²/2)/(1 + x²/6). -/
theorem one_sub_recurrence_coeff_eq (x Cx : ℝ) (hx : 0 < x) (eCx : Cx = (1 - x ^ 2 / 3) / (1 + x ^ 2 / 6)) :
    1 - Cx = x ^ 2 / 2 / (1 + x ^ 2 / 6) := by
  subst eCx
  field_simp
  ring

/-- For x = kh > 0, the coefficient Cx of the nodal recurrence satisfies 1 + Cx = 2(1 − x²/12)/(1 + x²/6). -/
theorem one_add_recurrence_coeff_eq (x Cx : ℝ) (hx : 0 < x) (eCx : Cx = (1 - x ^ 2 / 3) / (1 + x ^ 2 / 6)) :
    1 + Cx = 2 * (1 - x ^ 2 / 12) / (1 + x ^ 2 / 6) := by
  subst eCx
  field_simp
  ring

/-- For x = kh > 0, the coefficient Cx of the nodal recurrence can be written as −2 + 3/(1 + x²/6). -/
theorem recurrence_coeff_partial_fraction (x Cx : ℝ) (hx : 0 < x) (eCx : Cx = (1 - x ^ 2 / 3) / (1 + x ^ 2 / 6)) :
    Cx = (-2) + 3 / (1 + x ^ 2 / 6) := by
  subst eCx
  field_simp
  ring

/-- For x = kh > 0, the coefficient Cx of the nodal recurrence satisfies 1 − Cx² = x²(1 − x²/12)/(1 + x²/6)². -/
theorem one_sub_recurrence_coeff_sq_eq (x Cx : ℝ) (hx : 0 < x) (eCx : Cx = (1 - x ^ 2 / 3) / (1 + x ^ 2 / 6)) :
    1 - Cx ^ 2 = x ^ 2 * (1 - x ^ 2 / 12) / (1 + x ^ 2 / 6) ^ 2 := by
  subst eCx
  field_simp
  ring

/-- For x = kh > 0, the product (1 + x²/6)²(1 − x²/12), whose inverse square root is dθ/dx in the propagating band, expands to 1 + x²/4 − x⁶/432. -/
theorem phase_derivative_radicand_expansion (x : ℝ) (hx : 0 < x) :
    (1 + x ^ 2 / 6) ^ 2 * (1 - x ^ 2 / 12) = 1 + x ^ 2 / 4 - x ^ 6 / 432 := by
  ring

/-- For a phase advance θ > 0 and nonzero denominators, the closed forms S2c = 1/(4 sin²(θ/2)) and S4c = (3 − 2 sin²(θ/2))/(48 sin⁴(θ/2)) have the quotient S2c/S4c = 12 sin²(θ/2)/(3 − 2 sin²(θ/2)). -/
theorem quotient_of_closed_form_harmonic_sums (th S2c S4c : ℝ) (hth : 0 < th) (hne : 4 * (sin (th / 2)) ^ 2 ≠ 0)
    (hne1 : 48 * (sin (th / 2)) ^ 4 ≠ 0) (hne2 : S4c ≠ 0)
    (hne3 : 3 - 2 * (sin (th / 2)) ^ 2 ≠ 0) (eS2c : S2c = 1 / (4 * (sin (th / 2)) ^ 2))
    (eS4c : S4c = (3 - 2 * (sin (th / 2)) ^ 2) / (48 * (sin (th / 2)) ^ 4)) :
    S2c / S4c = 12 * (sin (th / 2)) ^ 2 / (3 - 2 * (sin (th / 2)) ^ 2) := by
  subst eS4c eS2c
  field_simp
  ring

end DispersionOfLinearFiniteElementsAlgebraic
